import Mathlib

/-!
# Mean-potential convention and pressure of a charged vacancy cell

A cubic crystal has elastic constants c11 and c12. Its relative volume change th is small and shared equally by the three axes, so each normal strain is th/3 and there is no shear.

A periodic cell of this crystal, of volume Om, holds a vacancy of charge +qs·e and a uniform compensating background. Zt is the total valence charge of its ions in units of e, so the cell has Zt − qs electrons. Each ion acts on electrons through a local pseudopotential. As is the sum over the ions of the space integral of its non-Coulomb part, v(r) + Zκ/r, where Z is the ion's valence charge and κ = e²/(4πε₀). As stays fixed when Om varies.

Two conventions for the mean potential are compared: the total energy contains (Zt − qs)·As/Om in the first and Zt·As/Om in the second. All other terms agree.
-/

open Real

namespace MeanPotentialConventionAndPressureOf

/-- For equal normal strains th/3, the elastic energy density of the cubic crystal equals half the bulk modulus (c11 + 2·c12)/3 times the square of the relative volume change th. -/
theorem cubic_elastic_energy_density_eq_half_bulk_modulus_mul_sq (th c11 c12 : ℝ) (hth : 0 < th) (hc11 : 0 < c11) (hc12 : 0 < c12) :
    1 / 2 * (3 * c11 + 6 * c12) * (th / 3) ^ 2 = 1 / 2 * ((c11 + 2 * c12) / 3) * th ^ 2 := by
  ring

/-- The mean-potential term of the first convention minus that of the second is −qs·As/Om. -/
theorem mean_potential_energy_difference_between_conventions (qs As Om Zt : ℝ) (hqs : 0 < qs) (hAs : 0 < As) (hOm : 0 < Om) (hZt : 0 < Zt) :
    (Zt - qs) * As / Om - Zt * As / Om = (-qs) * As / Om := by
  ring

/-- The energy difference −qs·As/Om contributes the pressure −qs·As/Om², the negative of its derivative with respect to the cell volume Om. -/
theorem convention_pressure_eq_neg_charge_mul_as_div_volume_sq (qs As Om : ℝ) (hqs : 0 < qs) (hAs : 0 < As) (hOm : 0 < Om) :
    -deriv (fun Om ↦ (-qs) * As / Om) Om = (-qs) * As / Om ^ 2 := by
  have hder : HasDerivAt (fun Om ↦ (-qs) * As / Om) _ Om :=
    (hasDerivAt_const _ ((-qs) * As)).fun_div (hasDerivAt_id' _) (by positivity)
  rw [hder.deriv]
  ring

end MeanPotentialConventionAndPressureOf
